import Mathlib

/-!
# Two-shell pairing model: identities for the amplitude equation and the pair moves

Two shells of n degenerate levels, separated by a gap Δ, hold n electron pairs with pairing attraction G>0. The reference |0⟩ fills the lower shell; T moves one pair up with uniform amplitude t. For the state (1+T+a₂T²+…)|0⟩, the projected Schrödinger equation is gQt²+Bt−g=0, with g=G/(2Δ), B=1−2(n−1)g and Q=n²−4a₂(n−1)². Projected BCS has a₂=1/4.

In the theorems, gs, Bs and Qs are g, B and Q; ts is t and a2s is the chosen a₂. The symbols us and a2t stand for the amplitude and the T² coefficient of the exact ground state, which obey a quadratic of the same form. The number of pairs in the upper shell is kk; such a configuration admits kk² downward pair moves, (n−kk)² upward moves and 2kk(n−kk) moves within shells. All variables are treated as real numbers.
-/

open Real

namespace TwoShellPairingModelIdentitiesFor

/-- For positive n ≠ 1, the factor Q = n² − 4a₂(n−1)² in the quadratic term of the amplitude equation vanishes at a₂ = n²/(4(n−1)²). -/
theorem quadratic_coefficient_vanishes_at_critical_a2 (n : ℝ) (hn : 0 < n) (hne : 4 * (n - 1) ^ 2 ≠ 0) :
    n ^ 2 - 4 * (n ^ 2 / (4 * (n - 1) ^ 2)) * (n - 1) ^ 2 = 0 := by
  grind

/-- At the projected BCS value a₂ = 1/4, the factor Q = n² − 4a₂(n−1)² equals 2n − 1. -/
theorem quadratic_coefficient_for_projected_bcs (n : ℝ) (hn : 0 < n) :
    n ^ 2 - 4 * (1 / 4) * (n - 1) ^ 2 = 2 * n - 1 := by
  ring

/-- With kk pairs in the upper shell, n² minus the 2kk(n−kk) pair moves within the shells equals the kk² downward moves plus the (n−kk)² upward moves. -/
theorem pair_moves_between_shells_eq_n_sq_sub_moves_within (n kk : ℝ) (hn : 0 < n) (hkk : 0 < kk) :
    n ^ 2 - 2 * kk * (n - kk) = kk ^ 2 + (n - kk) ^ 2 := by
  ring

/-- The quadratic gQt² + Bt − g taken with amplitude ts and coefficient a2s, minus the same quadratic taken with amplitude us and coefficient a2t, equals (ts − us)[B + gQ(ts + us)] − 4g(n−1)²(a2s − a2t)us². In this last expression Q is evaluated with a2s. -/
theorem difference_of_amplitude_quadratics (gs ts us a2s a2t n Bs Qs : ℝ) (hgs : 0 < gs) (hts : 0 < ts) (hus : 0 < us)
    (ha2s : 0 < a2s) (ha2t : 0 < a2t) (hn : 0 < n) (eBs : Bs = 1 - 2 * (n - 1) * gs)
    (eQs : Qs = n ^ 2 - 4 * a2s * (n - 1) ^ 2) :
    gs * Qs * ts ^ 2 + Bs * ts - gs - (gs * (n ^ 2 - 4 * a2t * (n - 1) ^ 2) * us ^ 2 + Bs * us - gs) = (ts - us) * (Bs + gs * Qs * (ts + us)) - 4 * gs * (n - 1) ^ 2 * (a2s - a2t) * us ^ 2 := by
  subst eQs eBs
  ring

end TwoShellPairingModelIdentitiesFor
